import Mathlib

/-!
# Closing times of the walls in a tapered via during film growth

A round via of depth L has a straight wall, mouth radius R_m and floor radius R_f. The variables x, x1, x2 are depths below the mouth divided by L. With gm = 1 − R_f/R_m, the initial radius is R_m(1 − gm·x). A film grows on the wall at a time-independent rate, falling from v_m at the mouth to S·v_m at the floor; sg = 1 − S. The rate profile is linear, v_m(1 − sg·x), or quadratic, v_m(1 − 2·sg·x + sg·x²). The wall is taken as nearly vertical, so the walls alone meet on the axis at the closing time, initial radius divided by rate. Times t are made dimensionless as th = v_m·t/R_m, and xc is the depth, divided by L, where the walls meet at time th. The theorems take gm, sg, th, x, x1, x2 positive and denominators nonzero.
-/

open Real

namespace ClosingTimesOfTheWallsIn

/-- For the linear rate profile, the closing time at depth x1 minus that at depth x2 equals (sg − gm)(x1 − x2) / ((1 − sg·x1)(1 − sg·x2)). -/
theorem closing_time_difference_linear_rate (x1 x2 sg gm : ℝ) (hx1 : 0 < x1) (hx2 : 0 < x2) (hsg : 0 < sg) (hgm : 0 < gm)
    (hne : 1 - sg * x1 ≠ 0) (hne1 : 1 - sg * x2 ≠ 0)
    (hne2 : (1 - sg * x1) * (1 - sg * x2) ≠ 0) :
    (1 - gm * x1) / (1 - sg * x1) - (1 - gm * x2) / (1 - sg * x2) = (sg - gm) * (x1 - x2) / ((1 - sg * x1) * (1 - sg * x2)) := by
  grind

/-- For the linear rate profile, the derivative of the closing time with respect to the depth x is (sg − gm)/(1 − sg·x)². -/
theorem closing_time_depth_derivative_linear_rate (x sg gm : ℝ) (hx : 0 < x) (hsg : 0 < sg) (hgm : 0 < gm) (hne : 1 - sg * x ≠ 0)
    (hne1 : (1 - sg * x) ^ 2 ≠ 0) :
    deriv (fun x ↦ (1 - gm * x) / (1 - sg * x)) x = (sg - gm) / (1 - sg * x) ^ 2 := by
  have hder : HasDerivAt (fun x ↦ (1 - gm * x) / (1 - sg * x)) _ x :=
    (((hasDerivAt_id' _).const_mul gm).const_sub 1).fun_div (((hasDerivAt_id' _).const_mul sg).const_sub 1) hne
  rw [hder.deriv]
  ring

/-- For the linear rate profile, the closing time at the depth xc = (1 − th)/(gm − sg·th) equals th. -/
theorem closing_time_at_meeting_depth (sg gm th xc : ℝ) (hsg : 0 < sg) (hgm : 0 < gm) (hth : 0 < th) (hne : gm - sg * th ≠ 0)
    (hne1 : 1 - sg * xc ≠ 0) (exc : xc = (1 - th) / (gm - sg * th)) :
    (1 - gm * xc) / (1 - sg * xc) = th := by
  subst exc
  grind

/-- For the linear rate profile, the derivative of the meeting depth (1 − th)/(gm − sg·th) with respect to the time th is −(gm − sg)/(gm − sg·th)². -/
theorem meeting_depth_time_derivative (sg gm th : ℝ) (hsg : 0 < sg) (hgm : 0 < gm) (hth : 0 < th) (hne : gm - sg * th ≠ 0)
    (hne1 : (gm - sg * th) ^ 2 ≠ 0) :
    deriv (fun th ↦ (1 - th) / (gm - sg * th)) th = (-(gm - sg)) / (gm - sg * th) ^ 2 := by
  have hder : HasDerivAt (fun th ↦ (1 - th) / (gm - sg * th)) _ th :=
    ((hasDerivAt_id' _).const_sub 1).fun_div (((hasDerivAt_id' _).const_mul sg).const_sub gm) hne
  rw [hder.deriv]
  ring

/-- For the quadratic rate profile, the derivative of the closing time with respect to the depth x is (2·sg − gm − sg·x·(2 − gm·x)) / (1 − 2·sg·x + sg·x²)². -/
theorem closing_time_depth_derivative_quadratic_rate (x sg gm : ℝ) (hx : 0 < x) (hsg : 0 < sg) (hgm : 0 < gm)
    (hne : 1 - 2 * sg * x + sg * x ^ 2 ≠ 0) (hne1 : (1 - 2 * sg * x + sg * x ^ 2) ^ 2 ≠ 0) :
    deriv (fun x ↦ (1 - gm * x) / (1 - 2 * sg * x + sg * x ^ 2)) x = (2 * sg - gm - sg * x * (2 - gm * x)) / (1 - 2 * sg * x + sg * x ^ 2) ^ 2 := by
  have hder : HasDerivAt (fun x ↦ (1 - gm * x) / (1 - 2 * sg * x + sg * x ^ 2)) _ x :=
    (((hasDerivAt_id' _).const_mul gm).const_sub 1).fun_div ((((hasDerivAt_id' _).const_mul (2 * sg)).const_sub 1).fun_add (((hasDerivAt_id' _).fun_pow 2).const_mul sg)) hne
  rw [hder.deriv]
  ring

end ClosingTimesOfTheWallsIn
